import Mathlib

/-!
# Rytova–Keldysh screening in a two-dimensional insulator: RPA form and scaling in wave-vector space

An isotropic insulating sheet of zero thickness lies between two dielectrics. Its response is static, linear and local: the dipole moment per area is α times the total in-plane electric field. Gaussian units are used. Electrostatics gives the Fourier transform of the interaction energy of two charges e in the sheet as W(q) = 2πe²/(q(κ + r₀q)), which is taken as given here.

In the theorems, q is the magnitude of the in-plane wave vector, al is the sheet polarisability α, ks is the mean κ = (ε₁ + ε₂)/2 of the two dielectric constants, es is the squared charge e², and rs is the length r₀ = 2πα. The variable t = qℓ is the dimensionless wave number, where ℓ = r₀/κ is the screening length, so t * ks / rs is q. All variables are positive.
-/

open Real

namespace RytovaKeldyshScreeningInATwo

/-- With the interaction v = 2πe²/(κq) in the absence of the sheet and the polarisation Π = −αq²/e², the random phase approximation (RPA) expression v/(1 − vΠ) equals 2πe²/(q(κ + 2παq)). -/
theorem rpa_form_eq_rytova_keldysh_interaction (q al ks es : ℝ) (hq : 0 < q) (hal : 0 < al) (hks : 0 < ks) (hes : 0 < es) :
    2 * π * es / (ks * q) / (1 + 2 * π * es / (ks * q) * al * q ^ 2 / es) = 2 * π * es / (q * (ks + 2 * π * al * q)) := by
  field_simp

/-- At q = t/ℓ, the screened interaction 2πe²/(q(κ + r₀q)) equals 2πE₀ℓ²/(t(1 + t)), with the energy E₀ = e²/r₀ and the length ℓ = r₀/κ. -/
theorem screened_interaction_scaling_form (t ks rs es : ℝ) (ht : 0 < t) (hks : 0 < ks) (hrs : 0 < rs) (hes : 0 < es) :
    2 * π * es / (t * ks / rs * (ks + rs * (t * ks / rs))) = 2 * π * (es / rs) * (rs / ks) ^ 2 / (t * (1 + t)) := by
  field_simp

end RytovaKeldyshScreeningInATwo
